import Mathlib

/-!
# Thickness limits for delamination of a stressed film

A wide, flat, isotropic, linearly elastic film is bonded to a thick substrate and carries the same tensile stress s in every in-plane direction. Y is the Young's modulus of the film, nu its Poisson's ratio, and Gam the energy consumed per unit area of separated interface. mf is the misfit strain, by which the film would contract in both in-plane directions once free; it gives the bonded film the stress s = Y·mf/(1 − nu).

Two thicknesses are taken as given. Below the maximum stable thickness 2·Y·Gam/((1 − nu²)·s²), a straight delamination front under plane strain cannot advance steadily. Above the complete-release thickness Y·Gam/((1 − nu)·s²), full detachment with relaxation in both in-plane directions releases more energy than the separation consumes.
-/

open Real

namespace ThicknessLimitsForDelaminationOfA

/-- For a film whose stress is set by the misfit strain mf, the maximum stable thickness equals 2·Gam·(1 − nu)/((1 + nu)·Y·mf²). -/
theorem max_stable_thickness_from_misfit_strain (nu Y Gam mf : ℝ) (hnu : 0 < nu) (hY : 0 < Y) (hGam : 0 < Gam) (hmf : 0 < mf)
    (hne : (1 - nu ^ 2) * (Y * mf / (1 - nu)) ^ 2 ≠ 0) (hne1 : 1 - nu ≠ 0) :
    2 * Y * Gam / ((1 - nu ^ 2) * (Y * mf / (1 - nu)) ^ 2) = 2 * Gam * (1 - nu) / ((1 + nu) * Y * mf ^ 2) := by
  grind

/-- The complete-release thickness is (1 + nu)/2 times the maximum stable thickness at the same film stress. -/
theorem complete_release_thickness_eq_fraction_of_max_stable_thickness (s nu Y Gam : ℝ) (hs : 0 < s) (hnu : 0 < nu) (hY : 0 < Y) (hGam : 0 < Gam)
    (hne : (1 - nu) * s ^ 2 ≠ 0) (hne1 : (1 - nu ^ 2) * s ^ 2 ≠ 0) :
    Y * Gam / ((1 - nu) * s ^ 2) = (1 + nu) / 2 * 2 * Y * Gam / ((1 - nu ^ 2) * s ^ 2) := by
  grind

end ThicknessLimitsForDelaminationOfA
